import Mathlib

/-!
# Mean capillary pressure in a square array of bumps between two plates

A liquid of surface tension gs fills the gap hh between two plates joined by cylindrical bumps (diameter dd, radius aa) on a square lattice of pitch pp. The contact angles are ts (plates) and tb (bumps). The surface free energy is G = gs·(front area − wetted plate area·cos ts − wetted bump area·cos tb); capillary pressure is −dG/dV for liquid volume V. dPsym is the mean capillary pressure (energy released per volume filled), hbsym the bumps' equivalent plate gap, lam a scale factor. Without bumps, a straight front of width ww advances by xx. For neutral plates (ts = π/2), the meniscus between two bumps is a circular arc with half-chord bb and arc–chord angle psa; al is its contact points' angular position (0 at the narrowest opening, π/2 at the downstream pole). Kk abbreviates (sin psa − psa·cos psa)/sin² psa.
-/

open Real

namespace MeanCapillaryPressureInASquare

/-- For a straight front between plates without bumps, minus the derivative of the surface energy with respect to xx, divided by the derivative of the filled volume, equals 2·gs·cos ts/hh. -/
theorem capillary_pressure_without_bumps (gs hh ww xx ts : ℝ) (hgs : 0 < gs) (hhh : 0 < hh) (hww : 0 < ww) (hxx : 0 < xx)
    (hts : 0 < ts) (hne : deriv (fun xx ↦ ww * hh * xx) xx ≠ 0) :
    (-deriv (fun xx ↦ (-2) * gs * cos ts * ww * xx) xx) / deriv (fun xx ↦ ww * hh * xx) xx = 2 * gs * cos ts / hh := by
  have hder1 : HasDerivAt (fun xx ↦ (-2) * gs * cos ts * ww * xx) _ xx :=
    (hasDerivAt_id' _).const_mul ((-2) * gs * cos ts * ww)
  have hder2 : HasDerivAt (fun xx ↦ ww * hh * xx) _ xx :=
    (hasDerivAt_id' _).const_mul (ww * hh)
  rw [hder1.deriv, hder2.deriv]
  field_simp

/-- The energy released by wetting the plates and the bump of one cell, divided by the cell's liquid volume, equals the plate term 2·gs·cos ts/hh plus the bump term gs·π·dd·cos tb/(pp² − π·dd²/4). -/
theorem cell_energy_per_volume_eq_plate_term_add_bump_term (gs hh ts tb dd pp dPsym : ℝ) (hgs : 0 < gs) (hhh : 0 < hh) (hts : 0 < ts) (htb : 0 < tb)
    (hdd : 0 < dd) (hpp : 0 < pp) (hne : pp ^ 2 - π * dd ^ 2 / 4 ≠ 0)
    (hne1 : hh * (pp ^ 2 - π * dd ^ 2 / 4) ≠ 0)
    (edPsym : dPsym = 2 * gs * cos ts / hh + gs * π * dd * cos tb / (pp ^ 2 - π * dd ^ 2 / 4)) :
    gs * (2 * (pp ^ 2 - π * dd ^ 2 / 4) * cos ts + π * dd * hh * cos tb) / (hh * (pp ^ 2 - π * dd ^ 2 / 4)) = dPsym := by
  subst edPsym
  grind

/-- For a meniscus between two bumps with neutral plates and sin psa ≠ 0, minus the derivative of G/(gs·hh) with respect to al equals 2·(aa·cos tb − aa·psa·sin al/sin psa + bb·Kk). -/
theorem meniscus_energy_derivative_in_contact_position (tb al aa pp psa Kk bb : ℝ) (htb : 0 < tb) (haa : 0 < aa) (hpp : 0 < pp)
    (hne : (sin psa) ^ 2 ≠ 0) (hne1 : sin (π / 2 - tb - al) ≠ 0) (hne2 : sin psa ≠ 0)
    (epsa : psa = π / 2 - tb - al) (eKk : Kk = (sin psa - psa * cos psa) / (sin psa) ^ 2)
    (ebb : bb = pp / 2 - aa * cos al) :
    -deriv (fun al ↦ 2 * (pp / 2 - aa * cos al) * (π / 2 - tb - al) / sin (π / 2 - tb - al) - 2 * aa * (al + π / 2) * cos tb) al = 2 * (aa * cos tb - aa * psa * sin al / sin psa + bb * Kk) := by
  subst ebb eKk epsa
  have hder : HasDerivAt (fun al ↦ 2 * (pp / 2 - aa * cos al) * (π / 2 - tb - al) / sin (π / 2 - tb - al) - 2 * aa * (al + π / 2) * cos tb) _ al :=
    ((((((hasDerivAt_id' _).cos.const_mul aa).const_sub (pp / 2)).const_mul 2).fun_mul ((hasDerivAt_id' _).const_sub (π / 2 - tb))).fun_div ((hasDerivAt_id' _).const_sub (π / 2 - tb)).sin hne1).fun_sub ((((hasDerivAt_id' _).add_const (π / 2)).const_mul (2 * aa)).mul_const (cos tb))
  rw [hder.deriv]
  grind

/-- With neutral plates, G/(gs·hh) for a meniscus between two bumps takes the value pp·tb/sin tb − 2π·aa·cos tb at the downstream pole al = π/2. -/
theorem meniscus_energy_at_downstream_pole (tb aa pp : ℝ) (htb : 0 < tb) (haa : 0 < aa) (hpp : 0 < pp)
    (hne : sin (π / 2 - tb - π / 2) ≠ 0) (hne1 : sin tb ≠ 0) :
    2 * (pp / 2 - aa * cos (π / 2)) * (π / 2 - tb - π / 2) / sin (π / 2 - tb - π / 2) - 2 * aa * (π / 2 + π / 2) * cos tb = pp * tb / sin tb - 2 * π * aa * cos tb := by
  simp
  ring

/-- With the equivalent gap hbsym = 2·pp²/(π·dd) − dd/2, the mean capillary pressure equals 2·gs·(cos ts/hh + cos tb/hbsym). -/
theorem mean_pressure_in_terms_of_equivalent_gap (gs hh ts tb dd pp dPsym hbsym : ℝ) (hgs : 0 < gs) (hhh : 0 < hh) (hts : 0 < ts)
    (htb : 0 < tb) (hdd : 0 < dd) (hpp : 0 < pp) (hne : pp ^ 2 - π * dd ^ 2 / 4 ≠ 0)
    (hne1 : hbsym ≠ 0)
    (edPsym : dPsym = 2 * gs * cos ts / hh + gs * π * dd * cos tb / (pp ^ 2 - π * dd ^ 2 / 4))
    (ehbsym : hbsym = 2 * pp ^ 2 / (π * dd) - dd / 2) :
    2 * gs * (cos ts / hh + cos tb / hbsym) = dPsym := by
  subst ehbsym edPsym
  field_simp
  ring

/-- At fixed pitch, the derivative of the equivalent gap with respect to the bump diameter is −2·pp²/(π·dd²) − 1/2. -/
theorem equivalent_gap_derivative_in_diameter (dd pp : ℝ) (hdd : 0 < dd) (hpp : 0 < pp) :
    deriv (fun dd ↦ 2 * pp ^ 2 / (π * dd) - dd / 2) dd = (-2) * pp ^ 2 / (π * dd ^ 2) - 1 / 2 := by
  have hder : HasDerivAt (fun dd ↦ 2 * pp ^ 2 / (π * dd) - dd / 2) _ dd :=
    ((hasDerivAt_const _ (2 * pp ^ 2)).fun_div ((hasDerivAt_id' _).const_mul π) (by positivity)).fun_sub ((hasDerivAt_id' _).div_const 2)
  rw [hder.deriv]
  field_simp
  ring

/-- Multiplying the gap, the bump diameter and the pitch by a common positive factor lam divides the mean capillary pressure by lam. -/
theorem mean_pressure_scales_inversely_with_length (gs hh lam ts tb dd pp dPsym : ℝ) (hgs : 0 < gs) (hhh : 0 < hh) (hlam : 0 < lam)
    (hts : 0 < ts) (htb : 0 < tb) (hdd : 0 < dd) (hpp : 0 < pp)
    (hne : pp ^ 2 - π * dd ^ 2 / 4 ≠ 0) (hne1 : (lam * pp) ^ 2 - π * (lam * dd) ^ 2 / 4 ≠ 0)
    (edPsym : dPsym = 2 * gs * cos ts / hh + gs * π * dd * cos tb / (pp ^ 2 - π * dd ^ 2 / 4)) :
    2 * gs * cos ts / (lam * hh) + gs * π * lam * dd * cos tb / ((lam * pp) ^ 2 - π * (lam * dd) ^ 2 / 4) = dPsym / lam := by
  subst edPsym
  field_simp

/-- The equivalent gap minus the narrowest opening pp − dd between bumps equals ((2·pp − π·dd/2)² + π·dd²·(1 − π/4))/(2π·dd). -/
theorem equivalent_gap_sub_narrowest_opening (dd pp hbsym : ℝ) (hdd : 0 < dd) (hpp : 0 < pp)
    (ehbsym : hbsym = 2 * pp ^ 2 / (π * dd) - dd / 2) :
    hbsym - (pp - dd) = ((2 * pp - π * dd / 2) ^ 2 + π * dd ^ 2 * (1 - π / 4)) / (2 * π * dd) := by
  subst ehbsym
  field_simp
  ring

end MeanCapillaryPressureInASquare
